import Mathlib

/-!
# Capacitive coupling between neighbouring floating gates and its scaling with cell dimensions

Conducting floating gates form an infinite square array. Each has length and width Ls and height hs; the gaps also have width Ls and relative permittivity kk. A control plate lies above, behind a layer of thickness ta and relative permittivity ka; a channel plane lies below, behind a layer of thickness tb and relative permittivity kb. Facing surfaces are ideal parallel-plate capacitors, without fringing or diagonal capacitances. All parameters are positive.

The ratio x is a gate's capacitance to one neighbour divided by the sum of its capacitances to control plate and channel. The coupling ratio γ is the gate's potential change per unit potential change of one neighbour, with its own charge and all other potentials fixed. The theorems take as given the charge-balance result γ = x/(1 + 4x) = kk·hs/(Ls²·(ka/ta + kb/tb) + 4·kk·hs).
-/

open Real

namespace CapacitiveCouplingBetweenNeighbouringFloatingGates

/-- The capacitance to one neighbour divided by the sum of the capacitances to control plate and channel, with the vacuum permittivity cancelled, equals (kk·hs/Ls²)/(ka/ta + kb/tb). This ratio x is thus proportional to the inverse square of Ls. -/
theorem lateral_to_vertical_capacitance_ratio (Ls hs ta tb ka kb kk : ℝ) (hLs : 0 < Ls) (hhs : 0 < hs) (hta : 0 < ta) (htb : 0 < tb)
    (hka : 0 < ka) (hkb : 0 < kb) (hkk : 0 < kk) :
    kk * hs * Ls / Ls / (ka * Ls ^ 2 / ta + kb * Ls ^ 2 / tb) = kk * hs / Ls ^ 2 / (ka / ta + kb / tb) := by
  field_simp

/-- The inverse-square formula γ ≈ x exceeds the coupling ratio γ = x/(1 + 4x) by the fraction (x − γ)/γ = 4x. -/
theorem relative_excess_of_inverse_square_formula (x : ℝ) (hx : 0 < x) :
    (x - x / (1 + 4 * x)) / (x / (1 + 4 * x)) = 4 * x := by
  field_simp
  ring

/-- The local exponent ∂ln γ/∂ln Ls of the coupling ratio with respect to the common gate and gap width equals −2/(1 + 4x), with height, layer thicknesses and permittivities fixed. -/
theorem coupling_exponent_of_gate_size (Ls hs ta tb ka kb kk : ℝ) (hLs : 0 < Ls) (hhs : 0 < hs) (hta : 0 < ta) (htb : 0 < tb)
    (hka : 0 < ka) (hkb : 0 < kb) (hkk : 0 < kk) :
    Ls * deriv (fun Ls ↦ log (kk * hs / (Ls ^ 2 * (ka / ta + kb / tb) + 4 * kk * hs))) Ls = (-2) / (1 + 4 * (kk * hs / Ls ^ 2) / (ka / ta + kb / tb)) := by
  have hder : HasDerivAt (fun Ls ↦ log (kk * hs / (Ls ^ 2 * (ka / ta + kb / tb) + 4 * kk * hs))) _ Ls :=
    ((hasDerivAt_const _ (kk * hs)).fun_div ((((hasDerivAt_id' _).fun_pow 2).mul_const (ka / ta + kb / tb)).add_const (4 * kk * hs)) (by positivity)).log (by positivity)
  rw [hder.deriv]
  field_simp
  ring

/-- The local exponent ∂ln γ/∂ln hs of the coupling ratio with respect to the gate height equals 1/(1 + 4x), with the other parameters fixed. -/
theorem coupling_exponent_of_gate_height (Ls hs ta tb ka kb kk : ℝ) (hLs : 0 < Ls) (hhs : 0 < hs) (hta : 0 < ta) (htb : 0 < tb)
    (hka : 0 < ka) (hkb : 0 < kb) (hkk : 0 < kk) :
    hs * deriv (fun hs ↦ log (kk * hs / (Ls ^ 2 * (ka / ta + kb / tb) + 4 * kk * hs))) hs = 1 / (1 + 4 * (kk * hs / Ls ^ 2) / (ka / ta + kb / tb)) := by
  have hder : HasDerivAt (fun hs ↦ log (kk * hs / (Ls ^ 2 * (ka / ta + kb / tb) + 4 * kk * hs))) _ hs :=
    (((hasDerivAt_id' _).const_mul kk).fun_div (((hasDerivAt_id' _).const_mul (4 * kk)).const_add (Ls ^ 2 * (ka / ta + kb / tb))) (by positivity)).log (by positivity)
  rw [hder.deriv]
  field_simp
  ring

/-- The local exponent ∂ln γ/∂ln ta of the coupling ratio with respect to the thickness of the upper dielectric layer equals (ka/ta)/(ka/ta + kb/tb + 4·kk·hs/Ls²), with the other parameters fixed. -/
theorem coupling_exponent_of_upper_layer_thickness (Ls hs ta tb ka kb kk : ℝ) (hLs : 0 < Ls) (hhs : 0 < hs) (hta : 0 < ta) (htb : 0 < tb)
    (hka : 0 < ka) (hkb : 0 < kb) (hkk : 0 < kk) :
    ta * deriv (fun ta ↦ log (kk * hs / (Ls ^ 2 * (ka / ta + kb / tb) + 4 * kk * hs))) ta = ka / ta / (ka / ta + kb / tb + 4 * kk * hs / Ls ^ 2) := by
  have hder : HasDerivAt (fun ta ↦ log (kk * hs / (Ls ^ 2 * (ka / ta + kb / tb) + 4 * kk * hs))) _ ta :=
    ((hasDerivAt_const _ (kk * hs)).fun_div (((((hasDerivAt_const _ ka).fun_div (hasDerivAt_id' _) (by positivity)).add_const (kb / tb)).const_mul (Ls ^ 2)).add_const (4 * kk * hs)) (by positivity)).log (by positivity)
  rw [hder.deriv]
  field_simp
  ring

end CapacitiveCouplingBetweenNeighbouringFloatingGates
